import Mathlib

/-!
# Two donor cores sharing one electron: frozen orbitals and the reshaped tail

One electron is bound to two fixed donor point charges +q in a crystal with one isotropic parabolic band minimum (effective mass m*) and uniform static dielectric constant ε. Lengths are in units of the donor Bohr radius a = 4πε₀εħ²/(m*q²), energies in units of q²/(4πε₀εa).

s is the distance between the cores. φ_a and φ_b are the single-donor ground-state orbitals exp(−r_a)/√π and exp(−r_b)/√π, with r_a and r_b the distances to the cores. Sx is their overlap ∫φ_aφ_b dV, and Ix is the integral ∫φ_aφ_b/r_a dV. Both enter as closed forms.

In the second theorem, r is the distance from core a along the axis towards core b, before core b is reached. chi is the factor multiplying φ_a in the electron function localised on core a, in its leading form for large s.
-/

open Real

namespace TwoDonorCoresSharingOneElectron

/-- For the given closed forms of Ix and Sx, the exchange-type integral minus the overlap divided by the core distance equals exp(−s)·(2s/3 − 1/s). -/
theorem exchange_integral_sub_overlap_div_distance (s Ix Sx : ℝ) (hs : 0 < s) (eIx : Ix = exp (-s) * (1 + s))
    (eSx : Sx = exp (-s) * (1 + s + s ^ 2 / 3)) :
    Ix - Sx / s = exp (-s) * (2 * s / 3 - 1 / s) := by
  subst eSx eIx
  field_simp
  ring

/-- On the axis, the derivative of the factor exp(−r/s)/(1 − r/s) with respect to r is chi times the difference between 1/(s − r), the inverse distance to core b, and 1/s, the inverse core distance. -/
theorem deriv_axial_tail_factor (s r chi : ℝ) (hs : 0 < s) (hr : 0 < r) (hne : 1 - r / s ≠ 0) (hne1 : s - r ≠ 0)
    (echi : chi = exp ((-r) / s) / (1 - r / s)) :
    deriv (fun r ↦ exp ((-r) / s) / (1 - r / s)) r = (1 / (s - r) - 1 / s) * chi := by
  subst echi
  have hder : HasDerivAt (fun r ↦ exp ((-r) / s) / (1 - r / s)) _ r :=
    ((hasDerivAt_id' _).fun_neg.div_const s).exp.fun_div (((hasDerivAt_id' _).div_const s).const_sub 1) hne
  rw [hder.deriv]
  field_simp
  ring

end TwoDonorCoresSharingOneElectron
